import Mathlib

/-!
# Stress and the Raman phonons of silicon under a stressed stripe

A silicon crystal with cube axes x, y, z has its (001) surface at z = 0. Normal stresses ta = σxx, tb = σyy, tc = σzz and compliances m11 = S₁₁, m12 = S₁₂ give strains εxx = S₁₁σxx + S₁₂(σyy + σzz). These change the optical-phonon dynamical matrix by Λxx = pεxx + q(εyy + εzz), with deformation constants ps = p, qs = q. Both relations hold cyclically.

A stressed stripe of half-width aw = a applies tangential line forces +F at x = −a and −F at x = +a. In plane strain, a force +F at the origin is taken to produce σxx = −Kx³/(x⁴ + 2ρx²z² + z⁴), where K is proportional to F and k = ρ is a dimensionless elastic constant. The variable y denotes the coordinate x across the stripe, and surf denotes σxx/K at the surface.
-/

open Real

namespace StressAndTheRamanPhononsOf

/-- Inserting the strains into Λzz = pεzz + q(εxx + εyy) gives Λzz = [pS₁₂ + q(S₁₁ + S₁₂)](σxx + σyy) + (pS₁₁ + 2qS₁₂)σzz. -/
theorem phonon_matrix_zz_in_terms_of_stress (ps qs m11 m12 ta tb tc : ℝ) :
    ps * (m11 * tc + m12 * (ta + tb)) + qs * (m11 * ta + m12 * (tb + tc) + (m11 * tb + m12 * (ta + tc))) = (ps * m12 + qs * (m11 + m12)) * (ta + tb) + (ps * m11 + 2 * qs * m12) * tc := by
  ring

/-- At a surface point with x > 0 and x ≠ a, and for positive ρ and a, the fields of the two opposite edge forces add up to σxx/K = −2a/(a² − x²). -/
theorem surface_stress_from_two_edge_forces (k y aw surf : ℝ) (hk : 0 < k) (hy : 0 < y) (haw : 0 < aw) (hne : aw ^ 2 - y ^ 2 ≠ 0)
    (hne1 : (y + aw) ^ 4 + 2 * k * (y + aw) ^ 2 * 0 ^ 2 + 0 ^ 4 ≠ 0)
    (hne2 : (y - aw) ^ 4 + 2 * k * (y - aw) ^ 2 * 0 ^ 2 + 0 ^ 4 ≠ 0)
    (esurf : surf = (-2) * aw / (aw ^ 2 - y ^ 2)) :
    (-(y + aw) ^ 3) / ((y + aw) ^ 4 + 2 * k * (y + aw) ^ 2 * 0 ^ 2 + 0 ^ 4) - (-(y - aw) ^ 3) / ((y - aw) ^ 4 + 2 * k * (y - aw) ^ 2 * 0 ^ 2 + 0 ^ 4) = surf := by
  subst esurf
  grind

/-- Expressed through the stresses, the zz and xx elements of the change in the dynamical matrix differ by Λzz − Λxx = (p − q)(S₁₁ − S₁₂)(σzz − σxx). -/
theorem phonon_matrix_zz_minus_xx_in_terms_of_stress (ps qs m11 m12 ta tb tc : ℝ) :
    ps * (m11 * tc + m12 * (ta + tb)) + qs * (m11 * ta + m12 * (tb + tc) + (m11 * tb + m12 * (ta + tc))) - (ps * (m11 * ta + m12 * (tb + tc)) + qs * (m11 * tb + m12 * (ta + tc) + (m11 * tc + m12 * (ta + tb)))) = (ps - qs) * (m11 - m12) * (tc - ta) := by
  ring

end StressAndTheRamanPhononsOf
